import Mathlib

/-!
# The Clauser–Horne combination in a photon Bell test: relation to CHSH and click/no-click symmetry

In a photon Bell test, Alice and Bob each choose setting 0 or 1 and record a click or no click. No-signalling is assumed: each party's click probability is independent of the other's setting. Alice's click probabilities at settings 0 and 1 are xa0 and xa1; Bob's are xb0 and xb1. The coincidence probabilities are x00, x01, x10 and x11, with Alice's setting as the first digit. All eight are taken to be positive. The Clauser–Horne combination is Jg = x00 + x01 + x10 − x11 − xa0 − xb0.

For a setting pair with click probabilities a, b and coincidence probability c, the probability that neither detector clicks is 1 − a − b + c. With click and no click valued +1 and −1, the correlator is E = 1 − 2a − 2b + 4c.
-/

open Real

namespace TheClauserHorneCombinationInA

/-- The CHSH combination E₀₀ + E₀₁ + E₁₀ − E₁₁ of the four correlators equals 2 + 4·Jg, where Jg is the Clauser–Horne combination. -/
theorem chsh_eq_two_add_four_mul_clauser_horne (xa0 xa1 xb0 xb1 x00 x01 x10 x11 Jg : ℝ) (hxa0 : 0 < xa0) (hxa1 : 0 < xa1)
    (hxb0 : 0 < xb0) (hxb1 : 0 < xb1) (hx00 : 0 < x00) (hx01 : 0 < x01) (hx10 : 0 < x10)
    (hx11 : 0 < x11) (eJg : Jg = x00 + x01 + x10 - x11 - xa0 - xb0) :
    1 - 2 * xa0 - 2 * xb0 + 4 * x00 + (1 - 2 * xa0 - 2 * xb1 + 4 * x01) + (1 - 2 * xa1 - 2 * xb0 + 4 * x10) - (1 - 2 * xa1 - 2 * xb1 + 4 * x11) = 2 + 4 * Jg := by
  subst eJg
  ring

/-- Exchanging click and no click at both stations leaves the Clauser–Horne combination unchanged: formed from the joint and single no-click probabilities, it again equals Jg. -/
theorem clauser_horne_invariant_under_click_no_click_exchange (xa0 xa1 xb0 xb1 x00 x01 x10 x11 Jg : ℝ) (hxa0 : 0 < xa0) (hxa1 : 0 < xa1)
    (hxb0 : 0 < xb0) (hxb1 : 0 < xb1) (hx00 : 0 < x00) (hx01 : 0 < x01) (hx10 : 0 < x10)
    (hx11 : 0 < x11) (eJg : Jg = x00 + x01 + x10 - x11 - xa0 - xb0) :
    1 - xa0 - xb0 + x00 + (1 - xa0 - xb1 + x01) + (1 - xa1 - xb0 + x10) - (1 - xa1 - xb1 + x11) - (1 - xa0) - (1 - xb0) = Jg := by
  subst eJg
  ring

end TheClauserHorneCombinationInA
